import Mathlib

/-!
# Calogero model: three-body cancellation and the scaled second moment of the ground state

In the Calogero model, N identical particles on a line sit in a harmonic trap and interact through the pair potential λ(λ−1)/(xᵢ−xⱼ)², with λ > 0. Lengths are in units of √(ħ/mω) and energies in units of ħω. With the wave function required to behave as |xᵢ−xⱼ|^λ at contact, the ground state is ψ₀ = ∏|xᵢ−xⱼ|^λ · exp(−Σxᵢ²/2), the product running over pairs. Its second derivatives contain three-body terms; x, y, z are the positions of the three particles in such a term.

The symbol lam is λ, Ns is N (treated as a positive real number), and Gs is the ground-state average ⟨Σxᵢ²⟩. Its value N/2 + λN(N−1)/2, which equals the ground-state energy in these units, is taken as a hypothesis. Positions are scaled by R = √(2λN), so Ns·2·lam·Ns is NR².
-/

open Real

namespace CalogeroModelThreeBodyCancellationAnd

/-- For three distinct positive positions x, y, z, the terms 1/((x−y)(x−z)) and 1/((y−x)(y−z)) add up to −1/((z−x)(z−y)), so the three terms of the triple cancel. -/
theorem three_body_terms_cancel (x y z : ℝ) (hx : 0 < x) (hy : 0 < y) (hz : 0 < z) (hne : (x - y) * (x - z) ≠ 0)
    (hne1 : (y - x) * (y - z) ≠ 0) (hne2 : (z - x) * (z - y) ≠ 0) :
    1 / ((x - y) * (x - z)) + 1 / ((y - x) * (y - z)) = (-1) / ((z - x) * (z - y)) := by
  grind

/-- If ⟨Σxᵢ²⟩ = N/2 + λN(N−1)/2 with λ > 0 and N > 0, then the scaled second moment ⟨Σxᵢ²⟩/(NR²), where R² = 2λN, equals 1/4 + (1−λ)/(4λN). -/
theorem scaled_second_moment_eq_quarter_add_correction (lam Ns Gs : ℝ) (hlam : 0 < lam) (hNs : 0 < Ns)
    (eGs : Gs = Ns / 2 + lam * Ns * (Ns - 1) / 2) :
    Gs / (Ns * 2 * lam * Ns) = 1 / 4 + (1 - lam) / (4 * lam * Ns) := by
  subst eGs
  field_simp
  ring

end CalogeroModelThreeBodyCancellationAnd
